import Mathlib

/-!
# Woessner's spectral density for a diffusing symmetric top

A rigid symmetric top diffuses in an isotropic fluid, with rotational diffusion coefficients D∥ about its axis and D⊥ across it; rho = D∥/D⊥. An interaction vector is fixed at angle th (θ, in radians) to the axis. Its rank-2 correlation function is a sum of three exponentials with weights A0 = (3cos²θ − 1)²/4, A1 = 3sin²θ cos²θ and A2 = (3/4)sin⁴θ. Their decay rates, in units of 1/τ₀ = 6D⊥, are 1, l1 = 1 + (rho − 1)/6 and l2 = 1 + 4(rho − 1)/6.

With x = ωτ₀ the scaled angular frequency, Woessner's spectral density J(ω) divided by τ₀ is taken as given:
jj = A0/(1 + x²) + A1·l1/(l1² + x²) + A2·l2/(l2² + x²).
Its zero-frequency value, written out in the theorems, is
j₀ = A0 + 6·A1/(5 + rho) + 3·A2/(1 + 2·rho).
-/

open Real

namespace WoessnerSSpectralDensityForA

/-- For positive x, rho and th, the scaled spectral density multiplied by x² can be written in terms of 1/x² as x²·jj = A0/(1 + 1/x²) + A1·l1/(1 + l1²/x²) + A2·l2/(1 + l2²/x²). -/
theorem x_sq_mul_spectral_density_in_inverse_x_sq (x rho th A0 A1 A2 l1 l2 jj : ℝ) (hx : 0 < x) (hrho : 0 < rho) (hth : 0 < th)
    (hne : l1 ^ 2 + x ^ 2 ≠ 0) (hne1 : l2 ^ 2 + x ^ 2 ≠ 0)
    (hne2 : 1 + 1 / x ^ 2 * (1 + (rho - 1) / 6) ^ 2 ≠ 0)
    (hne3 : 1 + 1 / x ^ 2 * (1 + 4 * (rho - 1) / 6) ^ 2 ≠ 0)
    (eA0 : A0 = (3 * (cos th) ^ 2 - 1) ^ 2 / 4) (eA1 : A1 = 3 * (sin th) ^ 2 * (cos th) ^ 2)
    (eA2 : A2 = 3 * (sin th) ^ 4 / 4) (el1 : l1 = 1 + (rho - 1) / 6)
    (el2 : l2 = 1 + 4 * (rho - 1) / 6)
    (ejj : jj = A0 / (1 + x ^ 2) + A1 * l1 / (l1 ^ 2 + x ^ 2) + A2 * l2 / (l2 ^ 2 + x ^ 2)) :
    (3 * (cos th) ^ 2 - 1) ^ 2 / 4 / (1 + 1 / x ^ 2) + 3 * (sin th) ^ 2 * (cos th) ^ 2 * (1 + (rho - 1) / 6) / (1 + 1 / x ^ 2 * (1 + (rho - 1) / 6) ^ 2) + 3 * (sin th) ^ 4 / 4 * (1 + 4 * (rho - 1) / 6) / (1 + 1 / x ^ 2 * (1 + 4 * (rho - 1) / 6) ^ 2) = x ^ 2 * jj := by
  subst ejj el2 el1 eA2 eA1 eA0
  field_simp
  ring

/-- At rho = 0, with no diffusion about the symmetry axis, the expression for j₀ equals A0 + 6·A1/5 + 3·A2. -/
theorem zero_frequency_density_without_axial_diffusion (th A0 A1 A2 : ℝ) (hth : 0 < th) (eA0 : A0 = (3 * (cos th) ^ 2 - 1) ^ 2 / 4)
    (eA1 : A1 = 3 * (sin th) ^ 2 * (cos th) ^ 2) (eA2 : A2 = 3 * (sin th) ^ 4 / 4) :
    (3 * (cos th) ^ 2 - 1) ^ 2 / 4 + 6 * (3 * (sin th) ^ 2 * (cos th) ^ 2) / (5 + 0) + 3 * (3 * (sin th) ^ 4 / 4) / (1 + 2 * 0) = A0 + 6 * A1 / 5 + 3 * A2 := by
  subst eA2 eA1 eA0
  ring

/-- For an interaction vector along the symmetry axis (th = 0), j₀ = 1 for every positive rho. -/
theorem zero_frequency_density_eq_one_along_axis (rho : ℝ) (hrho : 0 < rho) :
    (3 * (cos 0) ^ 2 - 1) ^ 2 / 4 + 6 * (3 * (sin 0) ^ 2 * (cos 0) ^ 2) / (5 + rho) + 3 * (3 * (sin 0) ^ 4 / 4) / (1 + 2 * rho) = 1 := by
  norm_num

/-- For every positive rho, the derivative of j₀ with respect to the angle th vanishes at th = 0, where the interaction vector lies along the symmetry axis. -/
theorem zero_frequency_density_stationary_along_axis (rho : ℝ) (hrho : 0 < rho) :
    deriv (fun th ↦ (3 * (cos th) ^ 2 - 1) ^ 2 / 4 + 6 * (3 * (sin th) ^ 2 * (cos th) ^ 2) / (5 + rho) + 3 * (3 * (sin th) ^ 4 / 4) / (1 + 2 * rho)) 0 = 0 := by
  have hder : HasDerivAt (fun th ↦ (3 * (cos th) ^ 2 - 1) ^ 2 / 4 + 6 * (3 * (sin th) ^ 2 * (cos th) ^ 2) / (5 + rho) + 3 * (3 * (sin th) ^ 4 / 4) / (1 + 2 * rho)) _ 0 :=
    (((((((hasDerivAt_id' _).cos.fun_pow 2).const_mul 3).sub_const 1).fun_pow 2).div_const 4).fun_add ((((((hasDerivAt_id' _).sin.fun_pow 2).const_mul 3).fun_mul ((hasDerivAt_id' _).cos.fun_pow 2)).const_mul 6).div_const (5 + rho))).fun_add ((((((hasDerivAt_id' _).sin.fun_pow 4).const_mul 3).div_const 4).const_mul 3).div_const (1 + 2 * rho))
  rw [hder.deriv]
  norm_num

/-- For every positive rho, the derivative of j₀ with respect to the angle th vanishes at th = π/2, where the interaction vector is perpendicular to the symmetry axis. -/
theorem zero_frequency_density_stationary_perpendicular_to_axis (rho : ℝ) (hrho : 0 < rho) :
    deriv (fun th ↦ (3 * (cos th) ^ 2 - 1) ^ 2 / 4 + 6 * (3 * (sin th) ^ 2 * (cos th) ^ 2) / (5 + rho) + 3 * (3 * (sin th) ^ 4 / 4) / (1 + 2 * rho)) (π / 2) = 0 := by
  have hder : HasDerivAt (fun th ↦ (3 * (cos th) ^ 2 - 1) ^ 2 / 4 + 6 * (3 * (sin th) ^ 2 * (cos th) ^ 2) / (5 + rho) + 3 * (3 * (sin th) ^ 4 / 4) / (1 + 2 * rho)) _ (π / 2) :=
    (((((((hasDerivAt_id' _).cos.fun_pow 2).const_mul 3).sub_const 1).fun_pow 2).div_const 4).fun_add ((((((hasDerivAt_id' _).sin.fun_pow 2).const_mul 3).fun_mul ((hasDerivAt_id' _).cos.fun_pow 2)).const_mul 6).div_const (5 + rho))).fun_add ((((((hasDerivAt_id' _).sin.fun_pow 4).const_mul 3).div_const 4).const_mul 3).div_const (1 + 2 * rho))
  rw [hder.deriv]
  norm_num

end WoessnerSSpectralDensityForA
